import Mathlib

/-!
# Secular function of the transverse p–d bands of a rocksalt crystal along [100]

In an orthonormal two-centre tight-binding model of a rocksalt crystal without spin–orbit coupling, each transverse anion p state along [100] mixes with one cation d state. Energies are measured from the p level at Γ; the d level lies at −dd. Let cc = cos(kd), with k the wave number and d the cation–anion distance. The uncoupled p band is −w(1 − cc), where w = 2Uσ + 6Uπ combines the p–p hopping integrals. The squared coupling is 4v²(1 − cc²), where v is the magnitude of the p–d π hopping integral. The two mixed bands are the roots in the energy en of the secular function

fsec = (en + w(1 − cc))(en + dd) − 4v²(1 − cc²).

hrem is its remainder after completing the square in cc. Further, zz = 8v²/(en + dd) and q = √(dd² + 2(8v² − w·dd)) − dd. The theorems take v, dd, w, zz, q positive.
-/

open Real

namespace SecularFunctionOfTheTransverseP

/-- The secular function equals 4v²(cc − w(en + dd)/(8v²))² plus the remainder hrem = (en + dd)(en + w) − 4v² − w²(en + dd)²/(16v²), which does not depend on the wave number. -/
theorem secular_function_complete_square_in_cosine (cc en v dd w fsec hrem : ℝ) (hv : 0 < v) (hdd : 0 < dd) (hw : 0 < w)
    (efsec : fsec = (en + w * (1 - cc)) * (en + dd) - 4 * v ^ 2 * (1 - cc ^ 2))
    (ehrem : hrem = (en + dd) * (en + w) - 4 * v ^ 2 - w ^ 2 * (en + dd) ^ 2 / (16 * v ^ 2)) :
    fsec = 4 * v ^ 2 * (cc - w * (en + dd) / (8 * v ^ 2)) ^ 2 + hrem := by
  subst ehrem efsec
  field_simp
  ring

/-- At the energy en = 8v²/zz − dd, the remainder hrem equals −(4v²/zz²)·[(zz + dd − w)² − (dd² − 2w·dd + 16v²)]. -/
theorem remainder_after_energy_substitution (v dd w zz : ℝ) (hv : 0 < v) (hdd : 0 < dd) (hw : 0 < w) (hzz : 0 < zz) :
    (8 * v ^ 2 / zz - dd + dd) * (8 * v ^ 2 / zz - dd + w) - 4 * v ^ 2 - w ^ 2 * (8 * v ^ 2 / zz - dd + dd) ^ 2 / (16 * v ^ 2) = (-4) * v ^ 2 / zz ^ 2 * ((zz + dd - w) ^ 2 - (dd ^ 2 - 2 * w * dd + 16 * v ^ 2)) := by
  field_simp
  ring

/-- With the hopping integral written as v = √(q² + 2q·dd + 2w·dd)/4, the secular function at the energy q²/(2(q + w)) equals 4v²(cc − w/(q + w))² for every cc. -/
theorem secular_function_is_square_at_special_energy (cc dd w q : ℝ) (hdd : 0 < dd) (hw : 0 < w) (hq : 0 < q) :
    (q ^ 2 / (2 * (q + w)) + w * (1 - cc)) * (q ^ 2 / (2 * (q + w)) + dd) - 4 * (√(q ^ 2 + 2 * q * dd + 2 * w * dd) / 4) ^ 2 * (1 - cc ^ 2) = (q ^ 2 + 2 * q * dd + 2 * w * dd) / 4 * (cc - w / (q + w)) ^ 2 := by
  field_simp
  rw [Real.sq_sqrt (by positivity)]
  ring

end SecularFunctionOfTheTransverseP
